import Mathlib

/-!
# Herzberg–Teller band: slope of the borrowed transition dipole and the absorption-to-emission ratio

A molecule has a ground state g, a dark excited state k and a bright state n at an energy D above k. The transition dipole μ between g and n is constant. One vibration, with dimensionless coordinate Q and quantum ħω < D in all three states, couples k and n through the matrix element lam·Q, where lam > 0. Diagonalising at fixed Q gives the adiabatic state cos θ |k⟩ − sin θ |n⟩, with θ = arctan(2·lam·Q/D)/2. Its transition dipole from g is −μ sin θ.

Without the adiabatic approximation, first-order perturbation theory gives the amplitudes −μv/(D − ħω) for the 1–0 absorption and −μv/(D + ħω) for the 0–1 emission, where v = lam/√2. With x = ħω/D, the lowest-order ratio of absorption to emission strength is ((1 + x)/(1 − x))². These expressions for the dipole and the ratio are taken as given.
-/

open Real

namespace HerzbergTellerBandSlopeOfThe

/-- For positive D and lam, the adiabatic transition dipole in units of μ, −sin(arctan(2·lam·Q/D)/2), has derivative −lam/D with respect to Q at Q = 0. -/
theorem adiabatic_transition_dipole_slope_at_equilibrium (D lam : ℝ) (hD : 0 < D) (hlam : 0 < lam) :
    deriv (fun Q ↦ -sin (arctan (2 * lam * Q / D) / 2)) 0 = (-lam) / D := by
  have hder : HasDerivAt (fun Q ↦ -sin (arctan (2 * lam * Q / D) / 2)) _ 0 :=
    ((((hasDerivAt_id' _).const_mul (2 * lam)).div_const D).arctan.div_const 2).sin.fun_neg
  rw [hder.deriv]
  simp
  ring

/-- For x > 0 and x ≠ 1, the lowest-order absorption-to-emission strength ratio ((1 + x)/(1 − x))² equals 1 + 4x/(1 − x)². -/
theorem strength_ratio_eq_one_add_excess (x : ℝ) (hx : 0 < x) (hne : 1 - x ≠ 0) (hne1 : (1 - x) ^ 2 ≠ 0) :
    ((1 + x) / (1 - x)) ^ 2 = 1 + 4 * x / (1 - x) ^ 2 := by
  field_simp
  ring

end HerzbergTellerBandSlopeOfThe
